import Mathlib

/-!
# Fermi wave numbers and sheet density of two Rashba-split branches

A two-dimensional Fermi liquid with Rashba spin splitting has the isotropic quasiparticle branches ħ²k²/(2m*) ± α*k, where k is the wave number, m* the effective mass and α* > 0 the quasiparticle Rashba coefficient. The symbol kp is κ = m*α*/ħ². In units of ħ²/(2m*), the upper branch has energy k² + 2·kp·k and the lower branch k² − 2·kp·k. Both branches are taken to be occupied, at zero temperature. The symbol kk is the mean of their two Fermi wave numbers: the upper branch crosses the Fermi level at kk − kp and the lower at kk + kp. A branch filled up to wave number k contributes k²/(4π) to the sheet density. Both kk and kp are positive. The theorems are algebraic steps in locating the edges of the spin-flip continuum.
-/

open Real

namespace FermiWaveNumbersAndSheetDensity

/-- The energy of the upper branch at wave number kk − kp equals the energy of the lower branch at kk + kp, both in units of ħ²/(2m*). -/
theorem branch_energies_equal_at_fermi_wave_numbers (kk kp : ℝ) (hkk : 0 < kk) (hkp : 0 < kp) :
    (kk - kp) ^ 2 + 2 * kp * (kk - kp) = (kk + kp) ^ 2 - 2 * kp * (kk + kp) := by
  ring

/-- The sheet densities of two filled discs of radii kk − kp and kk + kp add up to (kk² + kp²)/(2π). -/
theorem sheet_density_of_two_fermi_discs (kk kp : ℝ) (hkk : 0 < kk) (hkp : 0 < kp) :
    ((kk - kp) ^ 2 + (kk + kp) ^ 2) / (4 * π) = (kk ^ 2 + kp ^ 2) / (2 * π) := by
  ring

end FermiWaveNumbersAndSheetDensity
